import Mathlib

/-!
# Boron at a silicon–oxide interface: measurement errors in the segregation coefficient and the diffusivity in silicon

Uniformly boron-doped silicon is annealed for a time tau under an initially boron-free oxide, with a stationary interface. The initial boron concentration in silicon is ca; the final interface concentrations are cb on the silicon side and cd on the oxide side. The boron dose per unit area in the oxide is qa. The standard deviations of ca, cb, cd and qa are sa, sb, sd and sq, and the errors are taken as independent.

The segregation coefficient is fm = cb/cd. The boron diffusivity in silicon is fS = π·qa²/(4·tau·(ca − cb)²), a formula taken as a premise; it rests on constant diffusivities, semi-infinite media, constant interface concentrations and conserved boron. The factor kf is a calibration factor common to the readings qa, ca and cb.
-/

open Real

namespace BoronAtASiliconOxideInterface

/-- The first-order variance of the segregation coefficient equals its square times the sum of the squared relative uncertainties of the two interface concentrations. -/
theorem segregation_coefficient_variance_first_order (cb cd sb sd fm : ℝ) (hcb : 0 < cb) (hcd : 0 < cd) (hsb : 0 < sb) (hsd : 0 < sd)
    (efm : fm = cb / cd) :
    (deriv (fun cb ↦ cb / cd) cb * sb) ^ 2 + (deriv (fun cd ↦ cb / cd) cd * sd) ^ 2 = fm ^ 2 * ((sb / cb) ^ 2 + (sd / cd) ^ 2) := by
  subst efm
  have hder1 : HasDerivAt (fun cb ↦ cb / cd) _ cb :=
    (hasDerivAt_id' _).div_const cd
  have hder2 : HasDerivAt (fun cd ↦ cb / cd) _ cd :=
    (hasDerivAt_const _ cb).fun_div (hasDerivAt_id' _) (by positivity)
  rw [hder1.deriv, hder2.deriv]
  field_simp
  ring

/-- The first-order variance of the boron diffusivity in silicon, from errors in the dose and the two silicon concentrations, is four times the squared diffusivity times a sum of two terms. These are the squared relative uncertainty of the dose and that of the concentration difference ca − cb. -/
theorem silicon_diffusivity_variance_first_order (tau ca cb qa sq sa sb fS : ℝ) (htau : 0 < tau) (hca : 0 < ca) (hcb : 0 < cb)
    (hqa : 0 < qa) (hsq : 0 < sq) (hsa : 0 < sa) (hsb : 0 < sb)
    (hne : 4 * tau * (ca - cb) ^ 2 ≠ 0) (hne1 : (ca - cb) ^ 2 ≠ 0)
    (efS : fS = π * qa ^ 2 / (4 * tau * (ca - cb) ^ 2)) :
    (deriv (fun qa ↦ π * qa ^ 2 / (4 * tau * (ca - cb) ^ 2)) qa * sq) ^ 2 + (deriv (fun ca ↦ π * qa ^ 2 / (4 * tau * (ca - cb) ^ 2)) ca * sa) ^ 2 + (deriv (fun cb ↦ π * qa ^ 2 / (4 * tau * (ca - cb) ^ 2)) cb * sb) ^ 2 = 4 * fS ^ 2 * ((sq / qa) ^ 2 + (sa ^ 2 + sb ^ 2) / (ca - cb) ^ 2) := by
  subst efS
  have hder1 : HasDerivAt (fun qa ↦ π * qa ^ 2 / (4 * tau * (ca - cb) ^ 2)) _ qa :=
    (((hasDerivAt_id' _).fun_pow 2).const_mul π).div_const (4 * tau * (ca - cb) ^ 2)
  have hder2 : HasDerivAt (fun ca ↦ π * qa ^ 2 / (4 * tau * (ca - cb) ^ 2)) _ ca :=
    (hasDerivAt_const _ (π * qa ^ 2)).fun_div ((((hasDerivAt_id' _).sub_const cb).fun_pow 2).const_mul (4 * tau)) hne
  have hder3 : HasDerivAt (fun cb ↦ π * qa ^ 2 / (4 * tau * (ca - cb) ^ 2)) _ cb :=
    (hasDerivAt_const _ (π * qa ^ 2)).fun_div ((((hasDerivAt_id' _).const_sub ca).fun_pow 2).const_mul (4 * tau)) hne
  rw [hder1.deriv, hder2.deriv, hder3.deriv]
  grind

/-- Multiplying the dose and both silicon concentrations by the same positive calibration factor leaves the inferred boron diffusivity in silicon unchanged. -/
theorem silicon_diffusivity_unchanged_by_common_calibration_factor (tau ca cb qa kf fS : ℝ) (htau : 0 < tau) (hca : 0 < ca) (hcb : 0 < cb) (hqa : 0 < qa)
    (hkf : 0 < kf) (hne : 4 * tau * (ca - cb) ^ 2 ≠ 0)
    (hne1 : 4 * tau * (kf * ca - kf * cb) ^ 2 ≠ 0)
    (efS : fS = π * qa ^ 2 / (4 * tau * (ca - cb) ^ 2)) :
    π * (kf * qa) ^ 2 / (4 * tau * (kf * ca - kf * cb) ^ 2) = fS := by
  subst efS
  field_simp

end BoronAtASiliconOxideInterface
